import Mathlib

/-!
# Spreading of a Gaussian vacancy profile in a conductive filament

Vacancies in an oxide film diffuse radially with constant diffusion coefficient DD, and none is created or lost. The oxide conducts where their density exceeds the threshold ncs. At distance rr from the axis, the initial density is nn·exp(−rr²/aa²), with central value nn and width aa. At time tt the profile is Gaussian with squared width wt = aa² + 4·DD·tt and height nn·aa²/wt. While this height exceeds ncs, the filament has squared radius wt·log(nn·aa²/(ncs·wt)) and holds π·nn·aa² − π·ncs·wt vacancies per unit length. Subtracting ncs times its cross-sectional area gives the excess above threshold, which is proportional to the conductance if the conductivity is proportional to the density minus ncs above threshold and zero below. In the first theorem, AA and ww are a trial Gaussian's height and squared width at tt = 0, and Ad and wd are their time derivatives.
-/

open Real

namespace SpreadingOfAGaussianVacancyProfile

/-- For a Gaussian whose height and squared width increase linearly in time at positive rates Ad and wd, the time derivative of the density at tt = 0 and radius rr > 0 is the density multiplied by Ad/AA + rr²·wd/ww². -/
theorem gaussian_time_derivative_for_linear_height_and_squared_width (rr AA ww Ad wd : ℝ) (hrr : 0 < rr) (hAA : 0 < AA) (hww : 0 < ww) (hAd : 0 < Ad)
    (hwd : 0 < wd) (hne : ww + wd * 0 ≠ 0) :
    deriv (fun tt ↦ (AA + Ad * tt) * exp ((-rr ^ 2) / (ww + wd * tt))) 0 = (Ad / AA + rr ^ 2 * wd / ww ^ 2) * AA * exp ((-rr ^ 2) / ww) := by
  have hder : HasDerivAt (fun tt ↦ (AA + Ad * tt) * exp ((-rr ^ 2) / (ww + wd * tt))) _ 0 :=
    (((hasDerivAt_id' _).const_mul Ad).const_add AA).fun_mul ((hasDerivAt_const _ (-rr ^ 2)).fun_div (((hasDerivAt_id' _).const_mul wd).const_add ww) (by positivity)).exp
  rw [hder.deriv]
  field_simp
  ring

/-- At any positive time, the expression for the squared filament radius has the time derivative 4·DD·(log(nn·aa²/(ncs·wt)) − 1). -/
theorem squared_filament_radius_time_derivative (tt aa DD nn ncs wt : ℝ) (htt : 0 < tt) (haa : 0 < aa) (hDD : 0 < DD) (hnn : 0 < nn)
    (hncs : 0 < ncs) (ewt : wt = aa ^ 2 + 4 * DD * tt) :
    deriv (fun tt ↦ (aa ^ 2 + 4 * DD * tt) * log (nn * aa ^ 2 / (ncs * (aa ^ 2 + 4 * DD * tt)))) tt = 4 * DD * (log (nn * aa ^ 2 / (ncs * wt)) - 1) := by
  subst ewt
  have hder : HasDerivAt (fun tt ↦ (aa ^ 2 + 4 * DD * tt) * log (nn * aa ^ 2 / (ncs * (aa ^ 2 + 4 * DD * tt)))) _ tt :=
    (((hasDerivAt_id' _).const_mul (4 * DD)).const_add (aa ^ 2)).fun_mul (((hasDerivAt_const _ (nn * aa ^ 2)).fun_div ((((hasDerivAt_id' _).const_mul (4 * DD)).const_add (aa ^ 2)).const_mul ncs) (by positivity)).log (by positivity))
  rw [hder.deriv]
  field_simp
  ring

/-- At any positive time, the expression for the excess above threshold, the vacancies per unit length inside the filament minus ncs times its cross-sectional area, has the time derivative −4π·DD·ncs·log(nn·aa²/(ncs·wt)). -/
theorem excess_vacancies_above_threshold_time_derivative (tt aa DD nn ncs wt : ℝ) (htt : 0 < tt) (haa : 0 < aa) (hDD : 0 < DD) (hnn : 0 < nn)
    (hncs : 0 < ncs) (ewt : wt = aa ^ 2 + 4 * DD * tt) :
    deriv (fun tt ↦ π * nn * aa ^ 2 - π * ncs * (aa ^ 2 + 4 * DD * tt) - π * ncs * ((aa ^ 2 + 4 * DD * tt) * log (nn * aa ^ 2 / (ncs * (aa ^ 2 + 4 * DD * tt))))) tt = (-4) * π * DD * ncs * log (nn * aa ^ 2 / (ncs * wt)) := by
  subst ewt
  have hder : HasDerivAt (fun tt ↦ π * nn * aa ^ 2 - π * ncs * (aa ^ 2 + 4 * DD * tt) - π * ncs * ((aa ^ 2 + 4 * DD * tt) * log (nn * aa ^ 2 / (ncs * (aa ^ 2 + 4 * DD * tt))))) _ tt :=
    (((((hasDerivAt_id' _).const_mul (4 * DD)).const_add (aa ^ 2)).const_mul (π * ncs)).const_sub (π * nn * aa ^ 2)).fun_sub (((((hasDerivAt_id' _).const_mul (4 * DD)).const_add (aa ^ 2)).fun_mul (((hasDerivAt_const _ (nn * aa ^ 2)).fun_div ((((hasDerivAt_id' _).const_mul (4 * DD)).const_add (aa ^ 2)).const_mul ncs) (by positivity)).log (by positivity))).const_mul (π * ncs))
  rw [hder.deriv]
  field_simp
  ring

end SpreadingOfAGaussianVacancyProfile
